import Mathlib

/-!
# Mean switching delay of a CMOS inverter chain and the transistor width ratio

In a chain of identical CMOS inverters, b is the PMOS width divided by the NMOS width, and m is the value of b at which both transistors have equal resistance. The wire capacitance per stage, divided by the gate plus drain capacitance Cₙ of one NMOS, is w.

A conducting transistor is a constant resistance inversely proportional to its width. Capacitances are constant, and those of gate and drain per unit width are the same for both types. Inputs are ideal steps, and delays run to half the supply voltage.

With the NMOS width fixed, the mean of the rise and fall delays is (t₀/2)(1 + m/b)(1 + b + w), where t₀ = RₙCₙ ln 2 and Rₙ is the NMOS resistance. With the sum of both widths fixed instead, the mean delay is (1 + b)(1 + m/b) times a factor independent of b.
-/

open Real

namespace MeanSwitchingDelayOfACmos

/-- For fixed NMOS width, the derivative of the mean delay, in units of t₀/2, with respect to the width ratio b is 1 − m(1 + w)/b². -/
theorem deriv_mean_delay_fixed_nmos_width (b m w : ℝ) (hb : 0 < b) (hm : 0 < m) (hw : 0 < w) :
    deriv (fun b ↦ (1 + m / b) * (1 + b + w)) b = 1 - m * (1 + w) / b ^ 2 := by
  have hder : HasDerivAt (fun b ↦ (1 + m / b) * (1 + b + w)) _ b :=
    (((hasDerivAt_const _ m).fun_div (hasDerivAt_id' _) (by positivity)).const_add 1).fun_mul (((hasDerivAt_id' _).const_add 1).add_const w)
  rw [hder.deriv]
  field_simp
  ring

/-- For fixed total transistor width, the derivative of the mean delay, up to its constant factor, with respect to the width ratio b is zero at b = √m. -/
theorem deriv_mean_delay_fixed_total_width_eq_zero_at_sqrt (m : ℝ) (hm : 0 < m) :
    deriv (fun b ↦ (1 + b) * (1 + m / b)) (√m) = 0 := by
  have hder : HasDerivAt (fun b ↦ (1 + b) * (1 + m / b)) _ (√m) :=
    ((hasDerivAt_id' _).const_add 1).fun_mul (((hasDerivAt_const _ m).fun_div (hasDerivAt_id' _) (by positivity)).const_add 1)
  rw [hder.deriv]
  grind

end MeanSwitchingDelayOfACmos
